import Mathlib

/-!
# Resistance of a metal line on a conducting liner with a growing void

A metal line of length z lies on a conducting liner of the same width. A void of length y interrupts the metal, and the liner carries the current past it. The resistances per length are a for the liner and b for the full-thickness metal. Both layers are uniform, the potential is uniform across each layer, and the interface has no resistance. Where the metal is intact, the liner carries the fraction b/(a + b) of the current.

In the theorem on a residual film, s is the thickness of the metal film left along the void, divided by the full metal thickness; the film has the resistivity of the metal. In the theorems on temperature, u is the temperature minus a reference temperature, and s is the relative rise of the metal resistivity per kelvin, based on its value at the reference temperature. The liner resistivity is constant there.
-/

open Real

namespace ResistanceOfAMetalLineOn

/-- The derivative of the line resistance with respect to the void length is a²/(a + b), for a void that spans the whole metal cross-section. -/
theorem deriv_resistance_void_length (a b y z : ℝ) (ha : 0 < a) (hb : 0 < b) (hy : 0 < y) (hz : 0 < z) :
    deriv (fun y ↦ a * b / (a + b) * (z - y) + a * y) y = a ^ 2 / (a + b) := by
  have hder : HasDerivAt (fun y ↦ a * b / (a + b) * (z - y) + a * y) _ y :=
    (((hasDerivAt_id' _).const_sub z).const_mul (a * b / (a + b))).fun_add ((hasDerivAt_id' _).const_mul a)
  rw [hder.deriv]
  field_simp
  ring

/-- The resistance gained per void length, a²/(a + b), exceeds the difference a − b between the liner and metal resistances per length by b²/(a + b). -/
theorem resistance_per_void_length_sub_liner_metal_difference (a b : ℝ) (ha : 0 < a) (hb : 0 < b) :
    a ^ 2 / (a + b) - (a - b) = b ^ 2 / (a + b) := by
  field_simp
  ring

/-- The logarithmic derivative of the resistance gained per void length with respect to the liner resistance per length is 1 + b/(a + b). -/
theorem log_deriv_resistance_per_void_length_liner (a b : ℝ) (ha : 0 < a) (hb : 0 < b) :
    a * deriv (fun a ↦ log (a ^ 2 / (a + b))) a = 1 + b / (a + b) := by
  have hder : HasDerivAt (fun a ↦ log (a ^ 2 / (a + b))) _ a :=
    (((hasDerivAt_id' _).fun_pow 2).fun_div ((hasDerivAt_id' _).add_const b) (by positivity)).log (by positivity)
  rw [hder.deriv]
  field_simp
  ring

/-- The logarithmic derivative of the resistance gained per void length with respect to the metal resistance per length is −b/(a + b). -/
theorem log_deriv_resistance_per_void_length_metal (a b : ℝ) (ha : 0 < a) (hb : 0 < b) :
    b * deriv (fun b ↦ log (a ^ 2 / (a + b))) b = (-b) / (a + b) := by
  have hder : HasDerivAt (fun b ↦ log (a ^ 2 / (a + b))) _ b :=
    ((hasDerivAt_const _ (a ^ 2)).fun_div ((hasDerivAt_id' _).const_add a) (by positivity)).log (by positivity)
  rw [hder.deriv]
  field_simp
  ring

/-- With a residual metal film along the void, the resistance gained per void length is (1 − s)/(1 + s·a/b) times its value for a void without a film. -/
theorem residual_film_slope_ratio (a b y z s : ℝ) (ha : 0 < a) (hb : 0 < b) (hy : 0 < y) (hz : 0 < z) (hs : 0 < s) :
    deriv (fun y ↦ a * b / (a + b) * (z - y) + y / (1 / a + s / b)) y / (a ^ 2 / (a + b)) = (1 - s) / (1 + s * a / b) := by
  have hder : HasDerivAt (fun y ↦ a * b / (a + b) * (z - y) + y / (1 / a + s / b)) _ y :=
    (((hasDerivAt_id' _).const_sub z).const_mul (a * b / (a + b))).fun_add ((hasDerivAt_id' _).div_const (1 / a + s / b))
  rw [hder.deriv]
  field_simp
  ring

/-- At the reference temperature, the derivative of the intact line's resistance per length with respect to temperature is (a/(a + b))²·s·b. -/
theorem deriv_intact_line_resistance_temperature (a b s : ℝ) (ha : 0 < a) (hb : 0 < b) (hs : 0 < s) (hne : a + b * (1 + s * 0) ≠ 0) :
    deriv (fun u ↦ a * b * (1 + s * u) / (a + b * (1 + s * u))) 0 = (a / (a + b)) ^ 2 * s * b := by
  have hder : HasDerivAt (fun u ↦ a * b * (1 + s * u) / (a + b * (1 + s * u))) _ 0 :=
    ((((hasDerivAt_id' _).const_mul s).const_add 1).const_mul (a * b)).fun_div (((((hasDerivAt_id' _).const_mul s).const_add 1).const_mul b).const_add a) (by positivity)
  rw [hder.deriv]
  field_simp
  ring

/-- At the reference temperature, the temperature derivative of the intact line's resistance per length, divided by the resistance gained per void length, equals s times the liner's current fraction b/(a + b). -/
theorem intact_line_temperature_deriv_div_resistance_per_void_length (a b s : ℝ) (ha : 0 < a) (hb : 0 < b) (hs : 0 < s) (hne : a + b * (1 + s * 0) ≠ 0) :
    deriv (fun u ↦ a * b * (1 + s * u) / (a + b * (1 + s * u))) 0 / (a ^ 2 / (a + b)) = s * b / (a + b) := by
  have hder : HasDerivAt (fun u ↦ a * b * (1 + s * u) / (a + b * (1 + s * u))) _ 0 :=
    ((((hasDerivAt_id' _).const_mul s).const_add 1).const_mul (a * b)).fun_div (((((hasDerivAt_id' _).const_mul s).const_add 1).const_mul b).const_add a) (by positivity)
  rw [hder.deriv]
  field_simp
  ring

end ResistanceOfAMetalLineOn
